import Mathlib

/-!
# Electron sheet density under a uniformly doped AlGaN barrier on GaN

A Schottky gate at x = 0 covers an AlGaN barrier on GaN, with thickness d, absolute permittivity ep and uniform, fully ionised donor density Nd. The interface carries bound charge sg and n electrons per area; the field vanishes deep in the GaN. q is the elementary charge, ph the doping-independent surface barrier (a voltage), dE the conduction band offset (an energy), Vg the gate voltage. The Fermi level is assumed to lie n/g above the GaN conduction band edge at the interface, with g constant. Vb = ph − Vg − dE/q + n/(g·q) is the band-edge drop across the barrier, in volts. The barrier field F(x) = (q·n − sg − q·Nd·(d − x))/ep and the charge balance q·n = sg + q·Nd·d/2 − ep·Vb/d are taken as given. Write η = ep/(d·q²·g). All variables, including Vg and Vb, are assumed positive.
-/

open Real

namespace ElectronSheetDensityUnderAUniformly

/-- The barrier field F(x) has derivative q·Nd/ep with respect to x, as Gauss's law requires for uniform ionised donors. -/
theorem barrier_field_slope_eq_donor_charge_over_permittivity (x d ep q Nd sg n : ℝ) (hx : 0 < x) (hd : 0 < d) (hep : 0 < ep) (hq : 0 < q)
    (hNd : 0 < Nd) (hsg : 0 < sg) (hn : 0 < n) :
    deriv (fun x ↦ (q * n - sg - q * Nd * (d - x)) / ep) x = q * Nd / ep := by
  have hder : HasDerivAt (fun x ↦ (q * n - sg - q * Nd * (d - x)) / ep) _ x :=
    ((((hasDerivAt_id' _).const_sub d).const_mul (q * Nd)).const_sub (q * n - sg)).div_const ep
  rw [hder.deriv]
  ring

/-- With q·n given by the charge balance, the displacement ep·F at the midplane x = d/2 equals −ep·Vb/d. -/
theorem displacement_at_midplane (d ep q Nd sg Vb : ℝ) (hd : 0 < d) (hep : 0 < ep) (hq : 0 < q) (hNd : 0 < Nd)
    (hsg : 0 < sg) (hVb : 0 < Vb) :
    sg + q * Nd * d / 2 - ep * Vb / d - sg - q * Nd * (d - d / 2) = (-ep) * Vb / d := by
  ring

/-- With q·n given by the charge balance, the displacement ep·F at x = 0, which is the net charge per area on the gate plane, equals −ep·Vb/d minus half the donor charge per area q·Nd·d. -/
theorem gate_plane_charge_includes_minus_half_donor_charge (d ep q Nd sg Vb : ℝ) (hd : 0 < d) (hep : 0 < ep) (hq : 0 < q) (hNd : 0 < Nd)
    (hsg : 0 < sg) (hVb : 0 < Vb) :
    sg + q * Nd * d / 2 - ep * Vb / d - sg - q * Nd * (d - 0) = (-ep) * Vb / d - q * Nd * d / 2 := by
  ring

/-- The sheet density n = (sg + q·Nd·d/2 − (ep/d)·(ph − Vg − dE/q))/(q·(1 + η)) satisfies the charge balance, with the Fermi-level term n/(g·q) included in Vb. -/
theorem sheet_density_solves_charge_balance (d ep q Nd sg g ph dE Vg : ℝ) (hd : 0 < d) (hep : 0 < ep) (hq : 0 < q) (hNd : 0 < Nd)
    (hsg : 0 < sg) (hg : 0 < g) (hph : 0 < ph) (hdE : 0 < dE) (hVg : 0 < Vg) :
    sg + q * Nd * d / 2 - ep / d * (ph - Vg - dE / q + (sg + q * Nd * d / 2 - ep / d * (ph - Vg - dE / q)) / (q * (1 + ep / (d * q ^ 2 * g))) / (g * q)) = (sg + q * Nd * d / 2 - ep / d * (ph - Vg - dE / q)) / (1 + ep / (d * q ^ 2 * g)) := by
  field_simp
  ring

/-- Nd times the derivative of the sheet density with respect to Nd, at fixed gate voltage, equals Nd·d/(2·(1 + η)). This is the fraction 1/(2·(1 + η)) of the number of donors per area. -/
theorem sheet_density_gain_from_doping (d ep q Nd sg g ph dE Vg : ℝ) (hd : 0 < d) (hep : 0 < ep) (hq : 0 < q) (hNd : 0 < Nd)
    (hsg : 0 < sg) (hg : 0 < g) (hph : 0 < ph) (hdE : 0 < dE) (hVg : 0 < Vg) :
    Nd * deriv (fun Nd ↦ (sg + q * Nd * d / 2 - ep / d * (ph - Vg - dE / q)) / (q * (1 + ep / (d * q ^ 2 * g)))) Nd = Nd * d / (2 * (1 + ep / (d * q ^ 2 * g))) := by
  have hder : HasDerivAt (fun Nd ↦ (sg + q * Nd * d / 2 - ep / d * (ph - Vg - dE / q)) / (q * (1 + ep / (d * q ^ 2 * g)))) _ Nd :=
    ((((((hasDerivAt_id' _).const_mul q).mul_const d).div_const 2).const_add sg).sub_const (ep / d * (ph - Vg - dE / q))).div_const (q * (1 + ep / (d * q ^ 2 * g)))
  rw [hder.deriv]
  field_simp

/-- At the threshold voltage V_T = ph − dE/q − sg·d/ep − q·Nd·d²/(2·ep), the term (ep/d)·(ph − V_T − dE/q) equals sg + q·Nd·d/2, so the numerator of the sheet density formula is zero. -/
theorem sheet_density_numerator_vanishes_at_threshold (d ep q Nd sg ph dE : ℝ) (hd : 0 < d) (hep : 0 < ep) (hq : 0 < q) (hNd : 0 < Nd)
    (hsg : 0 < sg) (hph : 0 < ph) (hdE : 0 < dE) :
    ep / d * (ph - (ph - dE / q - sg * d / ep - q * Nd * d ^ 2 / (2 * ep)) - dE / q) = sg + q * Nd * d / 2 := by
  field_simp
  ring

/-- The numerator of the sheet density formula at gate voltage Vg + q·Nd·d²/(2·ep) equals the wrong numerator at Vg, which counts the whole donor charge q·Nd·d instead of half of it. -/
theorem full_donor_count_equals_gate_voltage_shift (d ep q Nd sg ph dE Vg : ℝ) (hd : 0 < d) (hep : 0 < ep) (hq : 0 < q) (hNd : 0 < Nd)
    (hsg : 0 < sg) (hph : 0 < ph) (hdE : 0 < dE) (hVg : 0 < Vg) :
    sg + q * Nd * d / 2 - ep / d * (ph - (Vg + q * Nd * d ^ 2 / (2 * ep)) - dE / q) = sg + q * Nd * d - ep / d * (ph - Vg - dE / q) := by
  field_simp
  ring

/-- The derivative of the sheet density with respect to the gate voltage Vg is (ep/d)/(q·(1 + η)). -/
theorem sheet_density_slope_in_gate_voltage (d ep q Nd sg g ph dE Vg : ℝ) (hd : 0 < d) (hep : 0 < ep) (hq : 0 < q) (hNd : 0 < Nd)
    (hsg : 0 < sg) (hg : 0 < g) (hph : 0 < ph) (hdE : 0 < dE) (hVg : 0 < Vg) :
    deriv (fun Vg ↦ (sg + q * Nd * d / 2 - ep / d * (ph - Vg - dE / q)) / (q * (1 + ep / (d * q ^ 2 * g)))) Vg = ep / d / (q * (1 + ep / (d * q ^ 2 * g))) := by
  have hder : HasDerivAt (fun Vg ↦ (sg + q * Nd * d / 2 - ep / d * (ph - Vg - dE / q)) / (q * (1 + ep / (d * q ^ 2 * g)))) _ Vg :=
    (((((hasDerivAt_id' _).const_sub ph).sub_const (dE / q)).const_mul (ep / d)).const_sub (sg + q * Nd * d / 2)).div_const (q * (1 + ep / (d * q ^ 2 * g)))
  rw [hder.deriv]
  ring

end ElectronSheetDensityUnderAUniformly
